import Mathlib

/-!
# Fluorescence-to-Raman ratio of an exciton under frequency noise with a finite correlation time

A weak laser drives an exciton of lifetime Tl (T₁) at detuning dl (δ, laser minus mean exciton frequency). The exciton frequency fluctuates as classical stationary Gaussian noise with correlation D²exp(−Λ|t|); Dn is the root-mean-square amplitude D, and L is the inverse correlation time Λ. The emission consists of a sharp Raman line and continuous fluorescence.

For D ≪ Λ and amplitude decay rate γ = 1/(2T₁) ≪ Λ, the fluorescence-to-Raman ratio is Y = 2T₁γ*, with the leading-order dephasing rate γ* = D²Λ/(Λ² + δ²). The Raman yield, the share of detected photons in the sharp line, is 1/(1 + Y). For γ → 0, the next order in D² gives γ* the relative correction −(D²/Λ²)·4(1 − 2y)/((1 + y)(4 + y)), where y = δ²/Λ². These expressions are taken as given; the theorems are algebraic steps with them.
-/

open Real

namespace FluorescenceToRamanRatioOfAn

/-- For y > 0, in the fraction 4(1 − 2y)/((1 + y)(4 + y)) that appears in the relative correction to the dephasing rate, the denominator minus the numerator equals y² + 13y. -/
theorem dephasing_correction_denominator_sub_numerator (y : ℝ) (hy : 0 < y) :
    (1 + y) * (4 + y) - 4 * (1 - 2 * y) = y ^ 2 + 13 * y := by
  ring

/-- For y > 0, in the fraction 4(1 − 2y)/((1 + y)(4 + y)) that appears in the relative correction to the dephasing rate, the denominator plus the numerator equals y² − 3y + 8. -/
theorem dephasing_correction_denominator_add_numerator (y : ℝ) (hy : 0 < y) :
    (1 + y) * (4 + y) + 4 * (1 - 2 * y) = y ^ 2 - 3 * y + 8 := by
  ring

/-- With the fluorescence-to-Raman ratio Y = 2T₁D²Λ/(Λ² + δ²), the Raman yield 1/(1 + Y) equals (Λ² + δ²)/(Λ² + δ² + 2T₁D²Λ). -/
theorem raman_yield_from_lorentzian_ratio (Dn L Tl dl : ℝ) (hDn : 0 < Dn) (hL : 0 < L) (hTl : 0 < Tl)
    (hne : 1 + 2 * Tl * Dn ^ 2 * L / (L ^ 2 + dl ^ 2) ≠ 0) (hne1 : L ^ 2 + dl ^ 2 ≠ 0)
    (hne2 : L ^ 2 + dl ^ 2 + 2 * Tl * Dn ^ 2 * L ≠ 0) :
    1 / (1 + 2 * Tl * Dn ^ 2 * L / (L ^ 2 + dl ^ 2)) = (L ^ 2 + dl ^ 2) / (L ^ 2 + dl ^ 2 + 2 * Tl * Dn ^ 2 * L) := by
  field_simp

end FluorescenceToRamanRatioOfAn
